import Mathlib

/-!
# Dangling bonds in the adsorption of arsine on Ge(100)

Arsine, AsH₃, adsorbs on dimerised Ge(100), which has one dangling bond per top-layer atom. Each molecule breaks m As–H bonds, and its arsenic fragment then caps m dangling bonds. Each split-off hydrogen atom caps one more, which reopens if the hydrogen leaves as H₂. The coverage th0 is the number of adsorbed molecules per top-layer atom, and r is the fraction of the split-off hydrogen that stays on the surface.

The kinetic model takes m = 1 with all hydrogen kept. AsH₂ and H land together on two adjacent open sites of an initially bare chain and do not move. Attempts strike each pair of sites independently at random times, at a constant rate. Time t is in units of the mean interval between attempts on one pair, and q is the probability that the end site of a chain extending to one side is still open at t.
-/

open Real

namespace DanglingBondsInTheAdsorptionOf

/-- Per surface atom, the 2m·th0 dangling bonds first capped, less the m(1 − r)·th0 reopened by departing hydrogen, equal m(1 + r)·th0. -/
theorem capped_bonds_after_partial_hydrogen_desorption (m th0 r : ℝ) (hm : 0 < m) (hth0 : 0 < th0) (hr : 0 < r) :
    2 * m * th0 - m * (1 - r) * th0 = m * (1 + r) * th0 := by
  ring

/-- The open-site probability q = exp(−(1 − exp(−t))) satisfies the rate equation dq/dt = −exp(−t)·q at every time t > 0. -/
theorem end_site_open_probability_satisfies_rate_equation (t q : ℝ) (ht : 0 < t) (eq : q = exp (-(1 - exp (-t)))) :
    deriv (fun t ↦ exp (-(1 - exp (-t)))) t = (-exp (-t)) * q := by
  subst eq
  have hder : HasDerivAt (fun t ↦ exp (-(1 - exp (-t)))) _ t :=
    ((hasDerivAt_id' _).fun_neg.exp.const_sub 1).fun_neg.exp
  rw [hder.deriv]
  ring

end DanglingBondsInTheAdsorptionOf
